import Mathlib

/-!
# Gap widths and wall potential gradient in electrochemical machining

In electrochemical machining, a cathode tool advances into an anode workpiece that dissolves across an electrolyte-filled gap. Voltage, electrode drops, conductivity, current efficiency and dissolution valence are constant, and the tool keeps its shape.

For plane parallel faces, the work surface recedes at the speed c/y, where y is the gap width and c is a positive constant (length squared per time). The feed speed of the tool is v. For a tool at rest, q is the gap at time zero and s the time elapsed. For the flat side of a moving tool, q is the side gap at the leading edge and x the distance behind that edge.

For a round tool in a coaxial hole, the letters change meaning: c is the tool radius, y the hole radius and x the radial position. The potential is measured from the tool side and divided by its value at the hole wall.
-/

open Real

namespace GapWidthsAndWallPotentialGradient

/-- At the equilibrium gap c/v, the derivative of the gap's rate of change c/y − v with respect to the gap width y is −v²/c. -/
theorem deriv_gap_rate_at_equilibrium (c v : ℝ) (hc : 0 < c) (hv : 0 < v) :
    deriv (fun y ↦ c / y - v) (c / v) = (-v ^ 2) / c := by
  have hder : HasDerivAt (fun y ↦ c / y - v) _ (c / v) :=
    ((hasDerivAt_const _ c).fun_div (hasDerivAt_id' _) (by positivity)).sub_const v
  rw [hder.deriv]
  field_simp
  ring

/-- With the tool at rest, the gap √(q² + 2cs) grows at a rate equal to c divided by the gap itself. -/
theorem gap_growth_rate_with_tool_at_rest (c q s : ℝ) (hc : 0 < c) (hq : 0 < q) (hs : 0 < s) :
    deriv (fun s ↦ √(q ^ 2 + 2 * c * s)) s = c / √(q ^ 2 + 2 * c * s) := by
  have hder : HasDerivAt (fun s ↦ √(q ^ 2 + 2 * c * s)) _ s :=
    (((hasDerivAt_id' _).const_mul (2 * c)).const_add (q ^ 2)).sqrt (by positivity)
  rw [hder.deriv]
  ring

/-- For the side gap √(q² + 2cx/v) along a flat tool side, the feed speed times the slope of the gap in x equals the recession speed, c divided by the side gap. -/
theorem feed_mul_side_gap_slope_eq_recession_speed (c v q x : ℝ) (hc : 0 < c) (hv : 0 < v) (hq : 0 < q) (hx : 0 < x) :
    v * deriv (fun x ↦ √(q ^ 2 + 2 * c * x / v)) x = c / √(q ^ 2 + 2 * c * x / v) := by
  have hder : HasDerivAt (fun x ↦ √(q ^ 2 + 2 * c * x / v)) _ x :=
    ((((hasDerivAt_id' _).const_mul (2 * c)).div_const v).const_add (q ^ 2)).sqrt (by positivity)
  rw [hder.deriv]
  field_simp

/-- The scaled potential ln(x/c)/ln(y/c) between a round tool and a coaxial hole has the radial derivative 1/(y ln(y/c)) at the hole wall. -/
theorem coaxial_potential_gradient_at_hole_wall (y c : ℝ) (hy : 0 < y) (hc : 0 < c) (hne : log (y / c) ≠ 0) (hne1 : y * log (y / c) ≠ 0) :
    deriv (fun x ↦ log (x / c) / log (y / c)) y = 1 / (y * log (y / c)) := by
  have hder : HasDerivAt (fun x ↦ log (x / c) / log (y / c)) _ y :=
    (((hasDerivAt_id' _).div_const c).log (by positivity)).div_const (log (y / c))
  rw [hder.deriv]
  field_simp

end GapWidthsAndWallPotentialGradient
